import Mathlib

/-!
# Transient of a deep level that emits to both bands

A deep level in the depletion layer of an n-type semiconductor emits electrons to the conduction band at rate en and holes to the valence band at rate ep. Capture is absent, the temperature is constant during the transient, and every centre holds an electron at time 0. The occupancy f is the fraction of centres that hold an electron at time t. In scaled form, r = ep/en is the rate ratio and z = en·t the dimensionless time.

For the temperature dependence, b = 1/(k_B T), and the rates divided by T² are A1·exp(−x1·b) for electrons and A2·exp(−x2·b) for holes. Here x1 is the depth of the level below the conduction band, x2 its height above the valence band, and A1 and A2 are constant prefactors. Both energies are taken as independent of temperature.
-/

open Real

namespace TransientOfADeepLevelThat

/-- The occupancy f = (ep + en·exp(−(en + ep)·t))/(en + ep) satisfies the rate equation df/dt = −en·f + ep·(1 − f) at every time t > 0. -/
theorem occupancy_satisfies_rate_equation (en ep t f : ℝ) (hen : 0 < en) (hep : 0 < ep) (ht : 0 < t)
    (ef : f = (ep + en * exp ((-(en + ep)) * t)) / (en + ep)) :
    deriv (fun t ↦ (ep + en * exp ((-(en + ep)) * t)) / (en + ep)) t = (-en) * f + ep * (1 - f) := by
  subst ef
  have hder : HasDerivAt (fun t ↦ (ep + en * exp ((-(en + ep)) * t)) / (en + ep)) _ t :=
    ((((hasDerivAt_id' _).const_mul (-(en + ep))).exp.const_mul en).const_add ep).div_const (en + ep)
  rw [hder.deriv]
  field_simp
  ring

/-- At fixed scaled time z, the derivative of the occupancy with respect to the rate ratio r at r = 0 is 1 − exp(−z) − z·exp(−z). -/
theorem deriv_occupancy_rate_ratio_at_zero (z : ℝ) (hz : 0 < z) :
    deriv (fun r ↦ (r + exp ((-(1 + r)) * z)) / (1 + r)) 0 = 1 - exp (-z) - z * exp (-z) := by
  have hder : HasDerivAt (fun r ↦ (r + exp ((-(1 + r)) * z)) / (1 + r)) _ 0 :=
    ((hasDerivAt_id' _).fun_add (((hasDerivAt_id' _).const_add 1).fun_neg.mul_const z).exp).fun_div ((hasDerivAt_id' _).const_add 1) (by positivity)
  rw [hder.deriv]
  ring

/-- The negative slope of the logarithm of the total emission rate over T², taken against b, equals x1 minus the energy difference x1 − x2 times the share of hole emission in the total rate. -/
theorem arrhenius_slope_eq_depth_sub_weighted_difference (b A1 A2 x1 x2 : ℝ) (hb : 0 < b) (hA1 : 0 < A1) (hA2 : 0 < A2) (hx1 : 0 < x1)
    (hx2 : 0 < x2) :
    -deriv (fun b ↦ log (A1 * exp ((-x1) * b) + A2 * exp ((-x2) * b))) b = x1 - (x1 - x2) * A2 * exp ((-x2) * b) / (A1 * exp ((-x1) * b) + A2 * exp ((-x2) * b)) := by
  have hder : HasDerivAt (fun b ↦ log (A1 * exp ((-x1) * b) + A2 * exp ((-x2) * b))) _ b :=
    ((((hasDerivAt_id' _).const_mul (-x1)).exp.const_mul A1).fun_add (((hasDerivAt_id' _).const_mul (-x2)).exp.const_mul A2)).log (by positivity)
  rw [hder.deriv]
  field_simp
  ring

end TransientOfADeepLevelThat
